import Mathlib

/-!
# Operation counts of factorised closed-shell CCSD

Cost means multiply-adds per iteration of factorised closed-shell coupled-cluster singles and doubles (CCSD) with dense tensors, o occupied and v = x·o virtual spatial orbitals; x is the virtual-to-occupied ratio. The operation counts are taken as premises. The degree-six cost is C₆ = o²v⁴/4 + 4o³v³ + o⁴v²/2, from the particle ladder, rings and hole ladder respectively, with both ladders packed into symmetric and antisymmetric pairs. Unpacked, the particle ladder costs o²v⁴. The degree-five cost is C₅ = 4ov(o+v)³ + 3o²v²(o+v).

A supercell, for example of LiH, has Nc primitive cells with oc occupied and vc virtual bands per cell, so o = Nc·oc and v = Nc·vc. With Bloch orbitals, crystal-momentum conservation splits each pair matrix into Nc blocks. To leading order, their dimensions are Nc·oc²/2 for packed occupied pairs, Nc·vc²/2 for packed virtual pairs and Nc·oc·vc for particle–hole pairs.
-/

open Real

namespace OperationCountsOfFactorisedClosedShell

/-- With v = x·o, the particle-ladder, ring and hole-ladder costs sum to C₆ = o⁶x²(x² + 16x + 2)/4. -/
theorem degree_six_cost_in_terms_of_orbital_ratio (o x : ℝ) (ho : 0 < o) (hx : 0 < x) :
    o ^ 2 * (x * o) ^ 4 / 4 + 4 * o ^ 3 * (x * o) ^ 3 + o ^ 4 * (x * o) ^ 2 / 2 = o ^ 6 * x ^ 2 * (x ^ 2 + 16 * x + 2) / 4 := by
  ring

/-- The degree-six cost with the particle ladder unpacked, divided by the cost with it packed (both in units of o⁶), equals (4x² + 16x + 2)/(x² + 16x + 2). -/
theorem gain_from_packing_particle_ladder (x : ℝ) (hx : 0 < x) :
    (x ^ 4 + 4 * x ^ 3 + x ^ 2 / 2) / (x ^ 4 / 4 + 4 * x ^ 3 + x ^ 2 / 2) = (4 * x ^ 2 + 16 * x + 2) / (x ^ 2 + 16 * x + 2) := by
  field_simp
  ring

/-- The cost ratio C₅/C₆ multiplied by o equals 4(1 + x)(4x² + 11x + 4)/(x(x² + 16x + 2)), which depends on x alone. -/
theorem degree_five_to_degree_six_cost_ratio (o x : ℝ) (ho : 0 < o) (hx : 0 < x) :
    o * (4 * o * (x * o) * (o + x * o) ^ 3 + 3 * o ^ 2 * (x * o) ^ 2 * (o + x * o)) / (o ^ 2 * (x * o) ^ 4 / 4 + 4 * o ^ 3 * (x * o) ^ 3 + o ^ 4 * (x * o) ^ 2 / 2) = 4 * (1 + x) * (4 * x ^ 2 + 11 * x + 4) / (x * (x ^ 2 + 16 * x + 2)) := by
  field_simp
  ring

/-- With the leading-order block dimensions, the cost of two particle-ladder, four ring and four hole-ladder matrix products in each of the Nc momentum blocks totals C₆/Nc², where C₆ is the dense cost at o = Nc·oc and v = Nc·vc. -/
theorem bloch_block_cost_eq_dense_cost_div_cells_squared (Nc oc vc : ℝ) (hNc : 0 < Nc) (hoc : 0 < oc) (hvc : 0 < vc) :
    Nc * (2 * (Nc * oc ^ 2 / 2) * (Nc * vc ^ 2 / 2) ^ 2 + 4 * (Nc * oc * vc) ^ 3 + 4 * (Nc * oc ^ 2 / 2) ^ 2 * (Nc * vc ^ 2 / 2)) = ((Nc * oc) ^ 2 * (Nc * vc) ^ 4 / 4 + 4 * (Nc * oc) ^ 3 * (Nc * vc) ^ 3 + (Nc * oc) ^ 4 * (Nc * vc) ^ 2 / 2) / Nc ^ 2 := by
  field_simp
  ring

end OperationCountsOfFactorisedClosedShell
